import Mathlib

/-!
# Duffing resonator: bistability onset, thermal noise and linear dynamic range

A resonator mode (effective mass ms, angular frequency ws, quality factor Qs, cubic restoring force −ks·x³) is driven near resonance amid white thermal force noise; th is k_BT. In the period-averaged equation, gs = ws/(2·Qs) is the amplitude damping rate and kaps = 3·ks/(8·ms·ws) the angular frequency shift per squared amplitude. In units of gs, vv is the drive detuning, yv the frequency shift at the driven amplitude, and epss that at the thermal amplitude. aT2s is the squared thermal amplitude (twice the mean square displacement), and ac2s the squared amplitude at the onset of bistability. Sres is the one-sided thermal displacement spectrum per hertz at resonance without the cubic spring: the force spectrum 4·th·ms·ws/Qs divided by (ms·ws²/Qs)². D0s is the power dynamic range for linear thermal motion and bandwidth Bs in hertz. The expressions for these quantities enter as hypotheses, with positive parameters.
-/

open Real

namespace DuffingResonatorBistabilityOnsetThermalNoise

/-- The thermal force noise strength 2·th·ms·ws/Qs, divided by (ms·ws)², equals 2·gs·aT2s. -/
theorem averaged_thermal_noise_strength (th ms ws Qs aT2s gs : ℝ) (hth : 0 < th) (hms : 0 < ms) (hws : 0 < ws) (hQs : 0 < Qs)
    (eaT2s : aT2s = 2 * th / (ms * ws ^ 2)) (egs : gs = ws / (2 * Qs)) :
    2 * th * (ms * ws / Qs) / (ms * ws) ^ 2 = 2 * gs * aT2s := by
  subst egs eaT2s
  field_simp

/-- At fixed detuning vv, the steady-state function yv·((vv − yv)² + 1) has the derivative 3·yv² − 4·vv·yv + vv² + 1 with respect to yv. -/
theorem steady_state_function_derivative (yv vv : ℝ) :
    deriv (fun yv ↦ yv * ((vv - yv) ^ 2 + 1)) yv = 3 * yv ^ 2 - 4 * vv * yv + vv ^ 2 + 1 := by
  have hder : HasDerivAt (fun yv ↦ yv * ((vv - yv) ^ 2 + 1)) _ yv :=
    (hasDerivAt_id' _).fun_mul ((((hasDerivAt_id' _).const_sub vv).fun_pow 2).add_const 1)
  rw [hder.deriv]
  ring

/-- The squared onset amplitude, given as 2·gs/(√3·kaps), equals 8·ms·ws²/(3√3·ks·Qs). -/
theorem onset_amplitude_sq_in_resonator_parameters (ms ws ks Qs gs kaps ac2s : ℝ) (hms : 0 < ms) (hws : 0 < ws) (hks : 0 < ks)
    (hQs : 0 < Qs) (egs : gs = ws / (2 * Qs)) (ekaps : kaps = 3 * ks / (8 * ms * ws))
    (eac2s : ac2s = 2 * gs / (√3 * kaps)) :
    ac2s = 8 * ms * ws ^ 2 / (3 * √3 * ks * Qs) := by
  subst eac2s ekaps egs
  field_simp

/-- The displacement noise spectrum of the linear resonator at resonance equals the squared thermal amplitude divided by the amplitude damping rate. -/
theorem resonant_noise_eq_thermal_amplitude_sq_div_damping (th ms ws Qs Sres aT2s gs : ℝ) (hth : 0 < th) (hms : 0 < ms) (hws : 0 < ws)
    (hQs : 0 < Qs) (eSres : Sres = 4 * th * ms * ws / Qs / (ms * ws ^ 2 / Qs) ^ 2)
    (eaT2s : aT2s = 2 * th / (ms * ws ^ 2)) (egs : gs = ws / (2 * Qs)) :
    Sres = aT2s / gs := by
  subst egs eaT2s eSres
  field_simp
  ring

/-- The displacement noise spectrum of the linear resonator at resonance equals 4·th·Qs/(ms·ws³). -/
theorem resonant_noise_in_resonator_parameters (th ms ws Qs Sres : ℝ) (hth : 0 < th) (hms : 0 < ms) (hws : 0 < ws) (hQs : 0 < Qs)
    (eSres : Sres = 4 * th * ms * ws / Qs / (ms * ws ^ 2 / Qs) ^ 2) :
    Sres = 4 * th * Qs / (ms * ws ^ 3) := by
  subst eSres
  field_simp

/-- The signal power at onset, ac2s/2, divided by the linear noise power Sres·Bs, equals D0s = ms²·ws⁵/(3√3·ks·Qs²·th·Bs). -/
theorem onset_signal_to_linear_noise_power_ratio (th ms ws ks Qs Bs D0s Sres gs kaps ac2s : ℝ) (hth : 0 < th) (hms : 0 < ms)
    (hws : 0 < ws) (hks : 0 < ks) (hQs : 0 < Qs) (hBs : 0 < Bs)
    (eD0s : D0s = ms ^ 2 * ws ^ 5 / (3 * √3 * ks * Qs ^ 2 * th * Bs))
    (eSres : Sres = 4 * th * ms * ws / Qs / (ms * ws ^ 2 / Qs) ^ 2)
    (egs : gs = ws / (2 * Qs)) (ekaps : kaps = 3 * ks / (8 * ms * ws))
    (eac2s : ac2s = 2 * gs / (√3 * kaps)) :
    ac2s / (2 * Sres * Bs) = D0s := by
  subst eac2s ekaps egs eSres eD0s
  field_simp
  ring

/-- The frequency shift at the thermal amplitude in units of the damping rate, epss = kaps·aT2s/gs, equals 3·ks·Qs·th/(2·ms²·ws⁴). -/
theorem thermal_shift_in_resonator_parameters (th ms ws ks Qs aT2s gs kaps epss : ℝ) (hth : 0 < th) (hms : 0 < ms) (hws : 0 < ws)
    (hks : 0 < ks) (hQs : 0 < Qs) (eaT2s : aT2s = 2 * th / (ms * ws ^ 2))
    (egs : gs = ws / (2 * Qs)) (ekaps : kaps = 3 * ks / (8 * ms * ws))
    (eepss : epss = kaps * aT2s / gs) :
    epss = 3 * ks * Qs * th / (2 * ms ^ 2 * ws ^ 4) := by
  subst eepss ekaps egs eaT2s
  field_simp
  ring

/-- The scaled thermal frequency shift epss equals 2/√3 times the ratio of the squared thermal amplitude to the squared onset amplitude. -/
theorem thermal_shift_from_thermal_to_onset_ratio (th ms ws ks Qs aT2s gs kaps ac2s epss : ℝ) (hth : 0 < th) (hms : 0 < ms) (hws : 0 < ws)
    (hks : 0 < ks) (hQs : 0 < Qs) (eaT2s : aT2s = 2 * th / (ms * ws ^ 2))
    (egs : gs = ws / (2 * Qs)) (ekaps : kaps = 3 * ks / (8 * ms * ws))
    (eac2s : ac2s = 2 * gs / (√3 * kaps)) (eepss : epss = kaps * aT2s / gs) :
    epss = 2 / √3 * aT2s / ac2s := by
  subst eepss eac2s ekaps egs eaT2s
  field_simp

/-- The linear dynamic range equals gs/(√3·epss·Bs). -/
theorem linear_dynamic_range_from_thermal_shift (th ms ws ks Qs Bs D0s aT2s gs kaps epss : ℝ) (hth : 0 < th) (hms : 0 < ms)
    (hws : 0 < ws) (hks : 0 < ks) (hQs : 0 < Qs) (hBs : 0 < Bs)
    (eD0s : D0s = ms ^ 2 * ws ^ 5 / (3 * √3 * ks * Qs ^ 2 * th * Bs))
    (eaT2s : aT2s = 2 * th / (ms * ws ^ 2)) (egs : gs = ws / (2 * Qs))
    (ekaps : kaps = 3 * ks / (8 * ms * ws)) (eepss : epss = kaps * aT2s / gs) :
    D0s = gs / (√3 * epss * Bs) := by
  subst eepss ekaps egs eaT2s eD0s
  field_simp
  ring

/-- The correction term (14/3)·epss²·D0s equals 7·ks·th/(2√3·ms²·ws³·Bs), which does not contain the quality factor. -/
theorem dynamic_range_correction_term_independent_of_quality_factor (th ms ws ks Qs Bs D0s aT2s gs kaps epss : ℝ) (hth : 0 < th) (hms : 0 < ms)
    (hws : 0 < ws) (hks : 0 < ks) (hQs : 0 < Qs) (hBs : 0 < Bs)
    (eD0s : D0s = ms ^ 2 * ws ^ 5 / (3 * √3 * ks * Qs ^ 2 * th * Bs))
    (eaT2s : aT2s = 2 * th / (ms * ws ^ 2)) (egs : gs = ws / (2 * Qs))
    (ekaps : kaps = 3 * ks / (8 * ms * ws)) (eepss : epss = kaps * aT2s / gs) :
    14 / 3 * epss ^ 2 * D0s = 7 * ks * th / (2 * √3 * ms ^ 2 * ws ^ 3 * Bs) := by
  subst eepss ekaps egs eaT2s eD0s
  field_simp
  ring

end DuffingResonatorBistabilityOnsetThermalNoise
